import Mathlib

/-!
# Steady profile of mobile defects under a receding InP surface

A plasma etches a thick InP layer, whose surface recedes at constant speed v. At depth x below the moving surface, ion bombardment creates mobile defects at the rate G·exp(−x/b) per volume, where G is the rate at the surface and b its decay length. The defects have uniform diffusivity D and neither drift in a field, react, nor get trapped. The surface is a perfect sink, the density vanishes far below it, and the profile is steady in the frame of the surface.

For v, b, D, G positive and vb ≠ D, the theorems check the density profile

n(x) = G·b²·(exp(−x/b) − exp(−vx/D))/(vb − D).

The symbol nf is the value n(x). The defect flux towards the surface is D·dn/dx + v·nf, and G·b·exp(−x/b) is the generation rate per area below depth x.
-/

open Real

namespace SteadyProfileOfMobileDefectsUnder

/-- For vb ≠ D and at every depth x > 0, the profile satisfies D·dn/dx + v·n = G·b·exp(−x/b): the defect flux towards the surface equals the generation rate per area below that depth. -/
theorem defect_flux_equals_generation_below_depth (x v b D G nf : ℝ) (hx : 0 < x) (hv : 0 < v) (hb : 0 < b) (hD : 0 < D) (hG : 0 < G)
    (hne : v * b - D ≠ 0)
    (enf : nf = G * b ^ 2 * (exp ((-x) / b) - exp ((-v) * x / D)) / (v * b - D)) :
    D * deriv (fun x ↦ G * b ^ 2 * (exp ((-x) / b) - exp ((-v) * x / D)) / (v * b - D)) x + v * nf = G * b * exp ((-x) / b) := by
  subst enf
  have hder : HasDerivAt (fun x ↦ G * b ^ 2 * (exp ((-x) / b) - exp ((-v) * x / D)) / (v * b - D)) _ x :=
    ((((hasDerivAt_id' _).fun_neg.div_const b).exp.fun_sub (((hasDerivAt_id' _).const_mul (-v)).div_const D).exp).const_mul (G * b ^ 2)).div_const (v * b - D)
  rw [hder.deriv]
  grind

/-- For vb ≠ D, the profile satisfies the perfect-sink condition n(0) = 0 at the surface. -/
theorem defect_density_vanishes_at_surface (v b D G : ℝ) (hv : 0 < v) (hb : 0 < b) (hD : 0 < D) (hG : 0 < G) (hne : v * b - D ≠ 0) :
    G * b ^ 2 * (exp ((-0) / b) - exp ((-v) * 0 / D)) / (v * b - D) = 0 := by
  ring

end SteadyProfileOfMobileDefectsUnder
